import Mathlib

/-!
# Interfacial relaxation of conducting ellipsoids in an insulating oxide

An insulating oxide of relative permittivity e1 contains a small volume fraction of equal ohmic semiconducting ellipsoids with relative permittivity e2 and conductivity s. These material constants are real and independent of frequency. The fields are quasi-static, and each inclusion responds as if alone in the mean field. ez is the vacuum permittivity, and L is the depolarisation factor of the principal axis along the field, equal to 1/3 for a sphere. With A = (1 − L)·e1 + L·e2, charge collecting at the surfaces of inclusions with this axis along the field gives a Debye process. Its relaxation time is tau = ez·A/(L·s), and its dielectric step divided by the volume fraction of these inclusions is e1²/(L·A).
-/

open Real

namespace InterfacialRelaxationOfConductingEllipsoidsIn

/-- The relaxation time ez·A/(L·s) for a field along a principal axis with depolarisation factor L equals (ez/s)·(e1/L + e2 − e1). -/
theorem relaxation_time_in_terms_of_depolarisation_factor (e1 e2 s ez L A tau : ℝ) (he1 : 0 < e1) (he2 : 0 < e2) (hs : 0 < s) (hez : 0 < ez)
    (hL : 0 < L) (eA : A = (1 - L) * e1 + L * e2) (etau : tau = ez * A / (L * s)) :
    tau = ez / s * (e1 / L + e2 - e1) := by
  subst etau eA
  field_simp
  ring

/-- For the depolarisation factor 1/3 of a sphere, the relaxation time ez·A/(L·s) equals ez·(2·e1 + e2)/s. -/
theorem relaxation_time_of_sphere (e1 e2 s ez : ℝ) (he1 : 0 < e1) (he2 : 0 < e2) (hs : 0 < s) (hez : 0 < ez) :
    ez * ((1 - 1 / 3) * e1 + 1 / 3 * e2) / (1 / 3 * s) = ez * (2 * e1 + e2) / s := by
  ring

/-- For the depolarisation factor 1/3 of a sphere, the dielectric step per volume fraction, e1²/(L·A), equals 9·e1²/(2·e1 + e2). -/
theorem dielectric_step_per_volume_fraction_of_sphere (e1 e2 : ℝ) (he1 : 0 < e1) (he2 : 0 < e2)
    (hne : 1 / 3 * ((1 - 1 / 3) * e1 + 1 / 3 * e2) ≠ 0) :
    e1 ^ 2 / (1 / 3 * ((1 - 1 / 3) * e1 + 1 / 3 * e2)) = 9 * e1 ^ 2 / (2 * e1 + e2) := by
  field_simp
  ring

end InterfacialRelaxationOfConductingEllipsoidsIn
